import Mathlib

/-!
# Site occupation and fugacity in the Heikes limit of the thermopower

Electrons of charge −e occupy a chain with one orbital per site and on-site repulsion U. In the Heikes limit (hopping and transported energy negligible against kT, energies counted from the orbital level) the thermopower is S = (k/e) ln z, with fugacity z = exp(μ/kT). A site is empty, spin up, spin down or doubly occupied; its partition function is Ξ = 1+2z+wz², where w = exp(−U/kT). The filling (mean electrons per site) is n = z·d(ln Ξ)/dz. Setting w = 1 requires kT ≫ U.

For ions with two charge states, a fraction x is oxidised, with degeneracy and statistical weight g2. The rest hold one more electron and have degeneracy g1 and weight g1·zx. Here zx is the fugacity, with energies counted from that electron's addition energy, and S = (k/e) ln zx = −(k/e) ln[(g1/g2)·x/(1−x)].
-/

open Real

namespace SiteOccupationAndFugacityInThe

/-- When all four site states have equal energy, so that Ξ = (1 + z)², the filling z·d(ln Ξ)/dz equals 2z/(1 + z) for z > 0. -/
theorem filling_without_repulsion (z : ℝ) (hz : 0 < z) :
    z * deriv (fun z ↦ log ((1 + z) ^ 2)) z = 2 * z / (1 + z) := by
  have hder : HasDerivAt (fun z ↦ log ((1 + z) ^ 2)) _ z :=
    (((hasDerivAt_id' _).const_add 1).fun_pow 2).log (by positivity)
  rw [hder.deriv]
  field_simp
  ring

/-- Without repulsion, take the probabilities P₀ = (1 − n/2)² for an empty site, P₂ = (n/2)² for a doubly occupied one and P↑ = P↓ = (n/2)(1 − n/2) for each singly occupied state. For n > 0 and a nonzero denominator, the ratio P₀P₂/(P↑P↓) equals 1. -/
theorem occupation_probability_ratio_eq_one_without_repulsion (n : ℝ) (hn : 0 < n) (hne : (n / 2 * (1 - n / 2)) ^ 2 ≠ 0) :
    (1 - n / 2) ^ 2 * (n / 2) ^ 2 / (n / 2 * (1 - n / 2)) ^ 2 = 1 := by
  grind

/-- When double occupancy carries the Boltzmann factor w > 0, so that Ξ = 1 + 2z + wz², the filling z·d(ln Ξ)/dz equals (2z + 2wz²)/(1 + 2z + wz²) for z > 0. -/
theorem filling_with_on_site_repulsion (z w : ℝ) (hz : 0 < z) (hw : 0 < w) :
    z * deriv (fun z ↦ log (1 + 2 * z + w * z ^ 2)) z = (2 * z + 2 * w * z ^ 2) / (1 + 2 * z + w * z ^ 2) := by
  have hder : HasDerivAt (fun z ↦ log (1 + 2 * z + w * z ^ 2)) _ z :=
    ((((hasDerivAt_id' _).const_mul 2).const_add 1).fun_add (((hasDerivAt_id' _).fun_pow 2).const_mul w)).log (by positivity)
  rw [hder.deriv]
  ring

/-- At w = 1, the expression n/[1 − n + √((1 − n)² + wn(2 − n))] for the fugacity at filling n > 0 reduces to n/(2 − n), provided the denominators are nonzero. -/
theorem fugacity_formula_at_boltzmann_factor_one (n : ℝ) (hn : 0 < n) (hne : 1 - n + √((1 - n) ^ 2 + 1 * n * (2 - n)) ≠ 0)
    (hne1 : 2 - n ≠ 0) :
    n / (1 - n + √((1 - n) ^ 2 + 1 * n * (2 - n))) = n / (2 - n) := by
  grind

/-- At the fugacity zx = (g2/g1)(1 − x)/x, the probability g2/(g2 + g1·zx) that an ion is oxidised equals x. Here g1, g2 and x are positive and the total weight g2 + g1·zx is nonzero. -/
theorem multiplet_fugacity_gives_oxidised_fraction (g1 g2 x zx : ℝ) (hg1 : 0 < g1) (hg2 : 0 < g2) (hx : 0 < x) (hne : g2 + g1 * zx ≠ 0)
    (ezx : zx = g2 / g1 * (1 - x) / x) :
    g2 / (g2 + g1 * zx) = x := by
  subst ezx
  field_simp
  ring

/-- For the chain without double occupancy, where the empty site is the oxidised state (g1 = 2, g2 = 1, x = 1 − n), the inverse fugacity (g1/g2)·x/(1 − x) equals 2(1 − n)/n for n > 0. -/
theorem inverse_fugacity_for_chain_without_double_occupancy (n : ℝ) (hn : 0 < n) (hne : 1 - (1 - n) ≠ 0) :
    2 / 1 * (1 - n) / (1 - (1 - n)) = 2 * (1 - n) / n := by
  ring

end SiteOccupationAndFugacityInThe
